import Mathlib

/-!
# Diffusion-limited clearing depth of a polymer-lined via

A reagent with diffusion coefficient Ds enters a closed-bottom cylindrical via of radius ra and depth Ls. It removes a thin wall liner of thickness ws, consuming Ns moles per unit polymer volume. The liquid is still, diffusion is quasi-steady, and the mouth is held at concentration Cs.

With instantaneous reaction, the depth cleared in time t is z₀ = √(ra·Ds·Cs·t/(ws·Ns)). Using the liner's full ring area divides z₀² by 1−ws/(2·ra).

With first-order reaction (wall flux ks times concentration), depth x clears once its exposure E, the time integral of concentration, reaches E_c = ws·Ns/ks. Below the front at depth z, ∂²E/∂x² = E/ls², where ls = √(Ds·E_c/B) is the reaction-zone length and B = 2·ws·Ns/ra is the reagent demand per unit via volume. With zero slope at the bottom, E/E_c = cosh((Ls−x)/ls)/cosh((Ls−z)/ls).
-/

open Real

namespace DiffusionLimitedClearingDepthOfA

/-- For t > 0, the depth z₀ satisfies the reagent balance at the front: the consumption rate 2π·ra·ws·Ns·dz₀/dt equals the diffusive supply π·ra²·Ds·Cs/z₀. -/
theorem clearing_depth_satisfies_front_balance (t Ds Cs ra ws Ns : ℝ) (ht : 0 < t) (hDs : 0 < Ds) (hCs : 0 < Cs) (hra : 0 < ra)
    (hws : 0 < ws) (hNs : 0 < Ns) :
    2 * π * ra * ws * Ns * deriv (fun t ↦ √(ra * Ds * Cs * t / (ws * Ns))) t = π * ra ^ 2 * Ds * Cs / √(ra * Ds * Cs * t / (ws * Ns)) := by
  have hder : HasDerivAt (fun t ↦ √(ra * Ds * Cs * t / (ws * Ns))) _ t :=
    (((hasDerivAt_id' _).const_mul (ra * Ds * Cs)).div_const (ws * Ns)).sqrt (by positivity)
  rw [hder.deriv]
  field_simp

/-- For ws = ra, a via plugged solid with polymer, the squared depth with the full ring area, z₀²/(1−ws/(2·ra)), equals 2·Ds·Cs·t/Ns. -/
theorem ring_corrected_depth_squared_for_solid_plug (t Ds Cs ra Ns : ℝ) (ht : 0 < t) (hDs : 0 < Ds) (hCs : 0 < Cs) (hra : 0 < ra)
    (hNs : 0 < Ns) (hne : 1 - ra / (2 * ra) ≠ 0) :
    ra * Ds * Cs * t / (ra * Ns) / (1 - ra / (2 * ra)) = 2 * Ds * Cs * t / Ns := by
  field_simp
  ring

/-- The squared reaction-zone length Ds·E_c/B equals ra·Ds/(2·ks), in which neither ws nor Ns appears. -/
theorem reaction_zone_length_squared (Ds ra ws Ns ks : ℝ) (hDs : 0 < Ds) (hra : 0 < ra) (hws : 0 < ws) (hNs : 0 < Ns)
    (hks : 0 < ks) :
    Ds * (ws * Ns / ks) / (2 * ws * Ns / ra) = ra * Ds / (2 * ks) := by
  field_simp

/-- For the hyperbolic-cosine exposure profile, (E − x·∂E/∂x)/E_c at the front x = z equals 1 + (z/ls)·tanh((Ls−z)/ls). -/
theorem exposure_minus_depth_times_slope_at_front (z Ls ls : ℝ) (hz : 0 < z) (hLs : 0 < Ls) (hls : 0 < ls) :
    cosh ((Ls - z) / ls) / cosh ((Ls - z) / ls) - z * deriv (fun x ↦ cosh ((Ls - x) / ls) / cosh ((Ls - z) / ls)) z = 1 + z / ls * tanh ((Ls - z) / ls) := by
  have hder : HasDerivAt (fun x ↦ cosh ((Ls - x) / ls) / cosh ((Ls - z) / ls)) _ z :=
    (((hasDerivAt_id' _).const_sub Ls).div_const ls).cosh.div_const (cosh ((Ls - z) / ls))
  rw [hder.deriv]
  simp only [Real.sinh_eq, Real.cosh_eq, Real.tanh_eq_sinh_div_cosh]
  field_simp
  ring

end DiffusionLimitedClearingDepthOfA
